import Mathlib

/-!
# Cost per wafer and the cleaning interval of a tungsten CVD chamber

In tungsten chemical vapour deposition, each wafer adds a thickness d to the edge ring. Costs are measured in chamber time. A clean has fixed overhead a and removes the deposit at constant rate v, adding b = d/v per wafer. Each wafer's expected particle loss is assumed to be κ times the deposit thickness halfway through its deposition, so m wafers lose cm², with c = κd/2. Cleaning every m wafers gives the mean cost per wafer C(m) = a/m + b + cm, with a, b, c positive. Its minimum over real m > 0, at m = √(a/c), is C* = b + 2√(ac); the theorems take this expression as given. The dimensionless ratio b/(2√(ac)) is called β. The variables q and n are cleaning intervals in wafers, treated as positive real numbers, and log is the natural logarithm.
-/

open Real

namespace CostPerWaferAndTheCleaning

/-- The logarithmic sensitivity of the optimal cost C* = b + 2√(ac) to the overhead a, at fixed b and c, is a·∂(ln C*)/∂a = 1/(2(1 + β)). -/
theorem optimal_cost_sensitivity_to_overhead (a b c : ℝ) (ha : 0 < a) (hb : 0 < b) (hc : 0 < c) :
    a * deriv (fun a ↦ log (b + 2 * √(a * c))) a = 1 / (2 * (1 + b / (2 * √(a * c)))) := by
  have hder : HasDerivAt (fun a ↦ log (b + 2 * √(a * c))) _ a :=
    (((((hasDerivAt_id' _).mul_const c).sqrt (by positivity)).const_mul 2).const_add b).log (by positivity)
  rw [hder.deriv]
  field_simp
  rw [Real.sq_sqrt (by positivity)]
  ring

/-- The logarithmic sensitivity of the optimal cost C* = b + 2√(ac) to the particle-loss coefficient c, at fixed a and b, is c·∂(ln C*)/∂c = 1/(2(1 + β)). -/
theorem optimal_cost_sensitivity_to_particle_coefficient (a b c : ℝ) (ha : 0 < a) (hb : 0 < b) (hc : 0 < c) :
    c * deriv (fun c ↦ log (b + 2 * √(a * c))) c = 1 / (2 * (1 + b / (2 * √(a * c)))) := by
  have hder : HasDerivAt (fun c ↦ log (b + 2 * √(a * c))) _ c :=
    (((((hasDerivAt_id' _).const_mul a).sqrt (by positivity)).const_mul 2).const_add b).log (by positivity)
  rw [hder.deriv]
  field_simp
  rw [Real.sq_sqrt (by positivity)]
  ring

/-- The optimal cost b + 2√(ac) equals 2√(ac)·(1 + β). -/
theorem optimal_cost_with_square_root_term_factored_out (a b c : ℝ) (ha : 0 < a) (hb : 0 < b) (hc : 0 < c) :
    2 * √(a * c) * (1 + b / (2 * √(a * c))) = b + 2 * √(a * c) := by
  field_simp
  ring

/-- The optimal cost b + 2√(ac) equals b·(1 + 1/β). -/
theorem optimal_cost_with_removal_time_factored_out (a b c : ℝ) (ha : 0 < a) (hb : 0 < b) (hc : 0 < c) :
    b * (1 + 1 / (b / (2 * √(a * c)))) = b + 2 * √(a * c) := by
  field_simp

/-- Lengthening the cleaning interval from q to q + 1 wafers changes the mean cost per wafer by c − a/(q(q + 1)). -/
theorem cost_change_for_one_more_wafer (a b c q : ℝ) (ha : 0 < a) (hb : 0 < b) (hc : 0 < c) (hq : 0 < q) :
    a / (q + 1) + b + c * (q + 1) - (a / q + b + c * q) = c - a / (q * (q + 1)) := by
  field_simp
  ring

/-- With a clean after every wafer, the mean cost per wafer C(1) equals b + c(1 + a/c). -/
theorem cost_of_cleaning_after_every_wafer (a b c : ℝ) (ha : 0 < a) (hb : 0 < b) (hc : 0 < c) :
    a / 1 + b + c * 1 = b + c * (1 + a / c) := by
  field_simp
  ring

/-- For a cleaning interval n, the mean cost per wafer C(n) equals b + (a/n)(1 + cn²/a). -/
theorem cost_with_overhead_per_wafer_factored_out (a b c n : ℝ) (ha : 0 < a) (hb : 0 < b) (hc : 0 < c) (hn : 0 < n) :
    a / n + b + c * n = b + a / n * (1 + c * n ^ 2 / a) := by
  field_simp
  ring

/-- For a cleaning interval q, the square of the sum of the overhead per wafer a/q and the particle loss per wafer cq equals 4ac plus the square of their difference. -/
theorem overhead_plus_particle_loss_squared (a c q : ℝ) (ha : 0 < a) (hc : 0 < c) (hq : 0 < q) :
    (a / q + c * q) ^ 2 = 4 * a * c + (a / q - c * q) ^ 2 := by
  field_simp
  ring

/-- When the overhead is a = cn(n + 1), the overhead and particle loss per wafer at interval n satisfy (a/n + cn)² = 4ac + c². -/
theorem overhead_plus_particle_loss_squared_at_threshold (c n : ℝ) (hc : 0 < c) (hn : 0 < n) :
    (c * n * (n + 1) / n + c * n) ^ 2 = 4 * c * n * (n + 1) * c + c ^ 2 := by
  field_simp
  ring

end CostPerWaferAndTheCleaning
